import Mathlib

/-!
# Gettering of dissolved metal by spherical sinks in an isothermal anneal

A wafer holds dissolved metal, initially uniform at concentration cini. During an anneal at constant temperature, equal, isolated spherical sinks of fixed number and capture radius rad collect the metal by steady diffusion with diffusivity dif. At distance rho from a sink's centre the concentration is cfar − (cfar − csat)·rad/rho, where cfar is the mean dissolved concentration and csat the solubility, held at the sink surface. The capture rate constant is kap, and tau is the time since the anneal began.

For the temperature dependence at fixed anneal time, bet is 1/(k_B·T), with k_B the Boltzmann constant and T the temperature. The activation energies of diffusivity and solubility are pm and ps. The solubility is cq = pre·exp(−ps·bet), with prefactor pre. The capture rate constant times the anneal time is yq = rat·exp(−pm·bet), where rat is the prefactor of the rate constant times the anneal time.
-/

open Real

namespace GetteringOfDissolvedMetalBySpherical

/-- For the steady concentration profile around a spherical sink, the diffusive inflow through a sphere of radius rho is 4π·dif·rad·(cfar − csat), whatever the value of rho. -/
theorem diffusive_inflow_independent_of_distance (rho rad dif cfar csat : ℝ) (hrho : 0 < rho) (hrad : 0 < rad) (hdif : 0 < dif)
    (hcfar : 0 < cfar) (hcsat : 0 < csat) :
    4 * π * rho ^ 2 * dif * deriv (fun rho ↦ cfar - (cfar - csat) * rad / rho) rho = 4 * π * dif * rad * (cfar - csat) := by
  have hder : HasDerivAt (fun rho ↦ cfar - (cfar - csat) * rad / rho) _ rho :=
    ((hasDerivAt_const _ ((cfar - csat) * rad)).fun_div (hasDerivAt_id' _) (by positivity)).const_sub cfar
  rw [hder.deriv]
  field_simp
  ring

/-- If the dissolved concentration is csat + (cini − csat)·exp(−kap·tau), its time derivative is −kap times the remaining excess (cini − csat)·exp(−kap·tau). -/
theorem dissolved_concentration_rate_of_change (csat kap tau cini : ℝ) (hcsat : 0 < csat) (hkap : 0 < kap) (htau : 0 < tau)
    (hcini : 0 < cini) :
    deriv (fun tau ↦ csat + (cini - csat) * exp ((-kap) * tau)) tau = (-kap) * (cini - csat) * exp ((-kap) * tau) := by
  have hder : HasDerivAt (fun tau ↦ csat + (cini - csat) * exp ((-kap) * tau)) _ tau :=
    (((hasDerivAt_id' _).const_mul (-kap)).exp.const_mul (cini - csat)).const_add csat
  rw [hder.deriv]
  ring

/-- The derivative with respect to bet of the final dissolved concentration, cq + (cini − cq)·exp(−yq), is ps·cq·yq·exp(−yq) times the difference (pm/ps)·(cini/cq − 1) − (exp(yq) − 1)/yq. -/
theorem final_concentration_slope_in_inverse_temperature (cini bet pre rat pm ps cq yq : ℝ) (hcini : 0 < cini) (hbet : 0 < bet) (hpre : 0 < pre)
    (hrat : 0 < rat) (hpm : 0 < pm) (hps : 0 < ps) (ecq : cq = pre * exp ((-ps) * bet))
    (eyq : yq = rat * exp ((-pm) * bet)) :
    deriv (fun bet ↦ pre * exp ((-ps) * bet) + (cini - pre * exp ((-ps) * bet)) * exp (-(rat * exp ((-pm) * bet)))) bet = ps * cq * yq * exp (-yq) * (pm / ps * (cini / cq - 1) - (exp yq - 1) / yq) := by
  subst eyq ecq
  have hder : HasDerivAt (fun bet ↦ pre * exp ((-ps) * bet) + (cini - pre * exp ((-ps) * bet)) * exp (-(rat * exp ((-pm) * bet)))) _ bet :=
    (((hasDerivAt_id' _).const_mul (-ps)).exp.const_mul pre).fun_add (((((hasDerivAt_id' _).const_mul (-ps)).exp.const_mul pre).const_sub cini).fun_mul (((hasDerivAt_id' _).const_mul (-pm)).exp.const_mul rat).fun_neg.exp)
  rw [hder.deriv]
  simp only [Real.exp_add, Real.exp_sub, Real.exp_neg]
  field_simp
  ring

end GetteringOfDissolvedMetalBySpherical
